import Mathlib

/-!
# Work of a quantum Otto cycle with a harmonic oscillator at high temperature

A harmonic oscillator runs through a quantum Otto cycle: slow isolated frequency changes between ω_c and ω_h alternate with equilibration at ω_h with a hot bath (temperature Ta) and at ω_c with a cold bath (temperature Tb). Here r = ω_c/ω_h and t = Tb/Ta. At frequency ω and temperature θ, with x = ħω/(k_B θ), the partition function is Z = 1/(1 − e^(−x)) and the mean occupation is n(x) = −d ln Z/dx. In the work, x means ħω_h/(k_B Ta), and the cold-bath argument is x·r/t. The mean delivered work W is taken to obey W/(k_B Ta) = (1 − r)·x·(n(x) − n(x·r/t)). For small x, n(x) is approximated by 1/x − 1/2 + x/12. In W/(k_B Ta), f0 = (1 − r)(1 − t/r) is the classical term and f1 = −(1 − r)(r − t)/(12t) the coefficient of x².
-/

open Real

namespace WorkOfAQuantumOttoCycle

/-- For x > 0, minus the derivative of ln Z with respect to x, with Z = 1/(1 − e^(−x)), is the oscillator's mean occupation 1/(e^x − 1). -/
theorem oscillator_occupation_from_partition_function (x : ℝ) (hx : 0 < x) (hne : 1 - exp (-x) ≠ 0) (hne1 : exp x - 1 ≠ 0) :
    -deriv (fun x ↦ log (1 / (1 - exp (-x)))) x = 1 / (exp x - 1) := by
  have hder : HasDerivAt (fun x ↦ log (1 / (1 - exp (-x)))) _ x :=
    ((hasDerivAt_const _ 1).fun_div ((hasDerivAt_id' _).fun_neg.exp.const_sub 1) hne).log (by positivity)
  rw [hder.deriv]
  simp only [Real.exp_add, Real.exp_sub, Real.exp_neg]
  field_simp
  ring

/-- With both occupations replaced by the high-temperature approximation 1/y − 1/2 + y/12, at y = x and y = x·r/t, the scaled work W/(k_B Ta) equals f0 + x²·f1. -/
theorem work_with_truncated_occupations (x r t f0 f1 : ℝ) (hx : 0 < x) (hr : 0 < r) (ht : 0 < t)
    (ef0 : f0 = (1 - r) * (1 - t / r)) (ef1 : f1 = (-(1 - r)) * (r - t) / (12 * t)) :
    (1 - r) * x * (1 / x - 1 / 2 + x / 12 - (t / (x * r) - 1 / 2 + x * r / (12 * t))) = f0 + x ^ 2 * f1 := by
  subst ef1 ef0
  field_simp
  ring

/-- At fixed temperature ratio t, the classical scaled work (1 − r)(1 − t/r) has derivative −1 + t/r² with respect to the frequency ratio r. -/
theorem classical_work_slope_in_frequency_ratio (r t : ℝ) (hr : 0 < r) (ht : 0 < t) :
    deriv (fun r ↦ (1 - r) * (1 - t / r)) r = (-1) + t / r ^ 2 := by
  have hder : HasDerivAt (fun r ↦ (1 - r) * (1 - t / r)) _ r :=
    ((hasDerivAt_id' _).const_sub 1).fun_mul (((hasDerivAt_const _ t).fun_div (hasDerivAt_id' _) (by positivity)).const_sub 1)
  rw [hder.deriv]
  field_simp
  ring

/-- At the frequency ratio r = √t, the classical scaled work equals (1 − √t)². -/
theorem classical_work_at_sqrt_temperature_ratio (t : ℝ) (ht : 0 < t) :
    (1 - √t) * (1 - t / √t) = (1 - √t) ^ 2 := by
  simp
  ring

/-- At r = √t, the coefficient f1 of x² in the scaled work has derivative −(1 − √t)²/(12t) with respect to r. -/
theorem quantum_correction_slope_at_sqrt_temperature_ratio (t : ℝ) (ht : 0 < t) :
    deriv (fun r ↦ (-(1 - r)) * (r - t) / (12 * t)) (√t) = (-(1 - √t) ^ 2) / (12 * t) := by
  have hder : HasDerivAt (fun r ↦ (-(1 - r)) * (r - t) / (12 * t)) _ (√t) :=
    (((hasDerivAt_id' _).const_sub 1).fun_neg.fun_mul ((hasDerivAt_id' _).sub_const t)).div_const (12 * t)
  rw [hder.deriv]
  grind

/-- The classical heats absorbed from the hot and cold baths, Ta − Tb/r and Tb − r·Ta in units of k_B, add up to Ta times the classical scaled work (1 − r)(1 − t/r), with t = Tb/Ta. -/
theorem classical_heats_sum_to_classical_work (Ta Tb r : ℝ) (hTa : 0 < Ta) (hTb : 0 < Tb) (hr : 0 < r) :
    Ta + Tb - Tb / r - r * Ta = Ta * ((1 - r) * (1 - Tb / Ta / r)) := by
  field_simp
  ring

end WorkOfAQuantumOttoCycle
